import Mathlib

/-!
# Water on Ge(100)-2×1: broken lattice bonds and the saturation coverage

Water splits on Ge(100)-2×1, which initially has one dangling bond per top-layer atom. Each broken O–H bond caps two surface valences; each broken lattice bond releases two. With the lattice intact, the coverage ceiling is 1/2.

In an equilibrium model of independent dimers, y is the statistical weight of a cleaved dimer holding two waters relative to an intact dimer holding one. At saturation, y/(1 + y) is the fraction of cleaved dimers and also the relative rise of the ceiling; y is its first-order approximation.

In a separate case, a fraction f of the adsorbed molecules also breaks its second O–H bond and inserts its oxygen into a Ge–Ge bond. Here t is the coverage, in molecules per top-layer atom. Per top-layer atom, broken lattice bonds release 2·f·t valences, and the adsorbed fragments cap 2·(1 + f)·t.
-/

open Real

namespace WaterOnGeBrokenLatticeBonds

/-- For a positive weight y, the first-order shift y exceeds the full relative shift y/(1 + y) of the coverage ceiling by a relative amount equal to y itself. -/
theorem first_order_shift_relative_error_eq_weight (y : ℝ) (hy : 0 < y) :
    (y - y / (1 + y)) / (y / (1 + y)) = y := by
  field_simp
  ring

/-- For positive coverage t and positive fraction f of molecules that insert oxygen, the count of dangling bonds left per top-layer atom, 1 + 2ft − 2(1 + f)t, equals 1 − 2t, independent of f. -/
theorem dangling_bond_count_independent_of_oxygen_insertion (t f : ℝ) (ht : 0 < t) (hf : 0 < f) :
    1 + 2 * f * t - 2 * (1 + f) * t = 1 - 2 * t := by
  ring

end WaterOnGeBrokenLatticeBonds
